import Mathlib

/-!
# Electrons in a skin layer: magnetic force direction and Ohmic velocity

A plasma borders a flat wall. An electric field tangential to the wall oscillates in time, and its amplitude decays exponentially with depth. By Faraday's law an oscillating magnetic field accompanies it. Vx, Vy, Vz are the components of an electron's velocity V, and Bx, By, Bz those of the magnetic field B.

In a local, Ohmic model, collisions damp the mean electron velocity along the electric field. There wf is the angular frequency of the field, tt the time, Ea the peak electric field at the depth considered, and nu the collision frequency. The electron has mass mm and charge −qq, and wt is its mean velocity along the field at time tt. The electric field at that depth is Ea·cos(wf·tt).
-/

open Real

namespace ElectronsInASkinLayerMagnetic

/-- The vector V × B is perpendicular to the electron velocity V: their scalar product is zero. -/
theorem velocity_cross_magnetic_field_perpendicular_to_velocity (Vx Vy Vz Bx By Bz : ℝ) :
    (Vy * Bz - Vz * By) * Vx + (Vz * Bx - Vx * Bz) * Vy + (Vx * By - Vy * Bx) * Vz = 0 := by
  ring

/-- The stated oscillating mean velocity satisfies the damped equation of motion: its time derivative plus nu times the velocity equals the acceleration −(qq·Ea/mm)·cos(wf·tt) due to the electric field. -/
theorem ohmic_velocity_satisfies_equation_of_motion (wf mm tt nu qq Ea wt : ℝ) (hwf : 0 < wf) (hmm : 0 < mm) (htt : 0 < tt) (hnu : 0 < nu)
    (hqq : 0 < qq) (hEa : 0 < Ea)
    (ewt : wt = (-(qq * Ea / mm)) * (nu * cos (wf * tt) + wf * sin (wf * tt)) / (nu ^ 2 + wf ^ 2)) :
    deriv (fun tt ↦ (-(qq * Ea / mm)) * (nu * cos (wf * tt) + wf * sin (wf * tt)) / (nu ^ 2 + wf ^ 2)) tt + nu * wt = (-(qq * Ea / mm)) * cos (wf * tt) := by
  subst ewt
  have hder : HasDerivAt (fun tt ↦ (-(qq * Ea / mm)) * (nu * cos (wf * tt) + wf * sin (wf * tt)) / (nu ^ 2 + wf ^ 2)) _ tt :=
    (((((hasDerivAt_id' _).const_mul wf).cos.const_mul nu).fun_add (((hasDerivAt_id' _).const_mul wf).sin.const_mul wf)).const_mul (-(qq * Ea / mm))).div_const (nu ^ 2 + wf ^ 2)
  rw [hder.deriv]
  field_simp
  ring

end ElectronsInASkinLayerMagnetic
